import Mathlib

/-!
# Equivalent oxide thickness and apparent permittivity of a film with an interlayer

A capacitor holds a dielectric film and an interlayer in series between two ideally conducting electrodes. The layers are linear and free of charge, and the fields vary only along the layer normal. The film has thickness t and relative permittivity k, the interlayer has relative permittivity ki, and neither permittivity depends on t. The interlayer thickness is either a fixed length ti or grows with the film as t0 + gr·t, where t0 is a length and gr a dimensionless growth coefficient. The equivalent oxide thickness is the thickness of a reference dielectric of relative permittivity kr that gives the same capacitance per area. It equals kr times the sum of thickness over permittivity for the two layers. An apparent permittivity is the value obtained by treating the stack as a single dielectric of a chosen thickness.
-/

open Real

namespace EquivalentOxideThicknessAndApparentPermittivity

/-- When the interlayer thickness grows as t0 + gr·t, the derivative of the equivalent oxide thickness with respect to the film thickness t is kr·(1 + gr·k/ki)/k. -/
theorem deriv_equivalent_oxide_thickness_growing_interlayer (kr t k ki gr t0 : ℝ) (hkr : 0 < kr) (ht : 0 < t) (hk : 0 < k) (hki : 0 < ki)
    (hgr : 0 < gr) (ht0 : 0 < t0) :
    deriv (fun t ↦ kr * (t / k + (t0 + gr * t) / ki)) t = kr * (1 + gr * k / ki) / k := by
  have hder : HasDerivAt (fun t ↦ kr * (t / k + (t0 + gr * t) / ki)) _ t :=
    (((hasDerivAt_id' _).div_const k).fun_add ((((hasDerivAt_id' _).const_mul gr).const_add t0).div_const ki)).const_mul kr
  rw [hder.deriv]
  field_simp

/-- For a fixed interlayer, the apparent permittivity based on the film thickness alone has the derivative k·s/(t + s)² with respect to t. Here s = k·ti/ki is the thickness of film material with the same equivalent oxide thickness as the interlayer. -/
theorem deriv_apparent_permittivity_of_film_thickness (t k ti ki : ℝ) (ht : 0 < t) (hk : 0 < k) (hti : 0 < ti) (hki : 0 < ki) :
    deriv (fun t ↦ t / (t / k + ti / ki)) t = k * (k * ti / ki) / (t + k * ti / ki) ^ 2 := by
  have hder : HasDerivAt (fun t ↦ t / (t / k + ti / ki)) _ t :=
    (hasDerivAt_id' _).fun_div (((hasDerivAt_id' _).div_const k).add_const (ti / ki)) (by positivity)
  rw [hder.deriv]
  field_simp
  ring

/-- The apparent permittivity based on the total thickness t + ti differs from the film permittivity k by ti·(1 − k/ki)/(t/k + ti/ki). -/
theorem apparent_permittivity_of_total_thickness_sub_film_permittivity (t k ti ki : ℝ) (ht : 0 < t) (hk : 0 < k) (hti : 0 < ti) (hki : 0 < ki) :
    (t + ti) / (t / k + ti / ki) - k = ti * (1 - k / ki) / (t / k + ti / ki) := by
  field_simp
  ring

end EquivalentOxideThicknessAndApparentPermittivity
